import Mathlib

/-!
# Strain splitting of the Γ₈ valence band in a cubic semiconductor

At k = 0, a homogeneous strain splits the fourfold Γ₈ valence level (J = 3/2) of a cubic semiconductor into two doublets. The level is taken as isolated, with the Hamiltonian a·Tr e − b Σᵢ(Jᵢ² − 5/4)eᵢᵢ − (d/√3) Σ_{i<j}(JᵢJⱼ + JⱼJᵢ)eᵢⱼ, which defines the deformation potentials b and d. The doublets lie at a·Tr e ± R, and the formula for R² is the starting point here.

Rsq is R², the square of half the splitting. exx, eyy, ezz, exy, eyz and ezx are the tensor strain components along the cubic axes, with no factor of two in the shears. tr3 is one third of the strain trace, and dev2 is the sum of the squares of all nine components of the traceless strain. X is the uniaxial stress, positive in tension; S11, S12 and S44 are the elastic compliances. q is the common diagonal strain under [111] stress.
-/

open Real

namespace StrainSplittingOfTheValenceBand

/-- For the strain produced by a uniaxial stress X along [001], the squared half-splitting R² equals (b(S11 − S12)X)². -/
theorem half_splitting_sq_under_001_stress (b d S11 S12 X : ℝ) :
    b ^ 2 / 2 * ((S12 * X - S12 * X) ^ 2 + (S12 * X - S11 * X) ^ 2 + (S11 * X - S12 * X) ^ 2) + d ^ 2 * (0 ^ 2 + 0 ^ 2 + 0 ^ 2) = (b * (S11 - S12) * X) ^ 2 := by
  ring

/-- For equal diagonal strains q and three equal shears S44·X/6, as under a uniaxial stress X along [111], the squared half-splitting R² equals (d·S44·X)²/12. -/
theorem half_splitting_sq_under_111_stress (b d S44 X q : ℝ) :
    b ^ 2 / 2 * ((q - q) ^ 2 + (q - q) ^ 2 + (q - q) ^ 2) + d ^ 2 * ((S44 * X / 6) ^ 2 + (S44 * X / 6) ^ 2 + (S44 * X / 6) ^ 2) = (d * S44 * X) ^ 2 / 12 := by
  ring

/-- The squared half-splitting is 3b²/2 times the sum of the squared traceless strain components, plus d² − 3b² times the sum of the three squared shears exy², eyz² and ezx². -/
theorem half_splitting_sq_eq_traceless_strain_term_add_shear_term (b d exx eyy ezz exy eyz ezx Rsq tr3 dev2 : ℝ)
    (eRsq : Rsq = b ^ 2 / 2 * ((exx - eyy) ^ 2 + (eyy - ezz) ^ 2 + (ezz - exx) ^ 2) + d ^ 2 * (exy ^ 2 + eyz ^ 2 + ezx ^ 2))
    (etr3 : tr3 = (exx + eyy + ezz) / 3)
    (edev2 : dev2 = (exx - tr3) ^ 2 + (eyy - tr3) ^ 2 + (ezz - tr3) ^ 2 + 2 * (exy ^ 2 + eyz ^ 2 + ezx ^ 2)) :
    Rsq = 3 * b ^ 2 * dev2 / 2 + (d ^ 2 - 3 * b ^ 2) * (exy ^ 2 + eyz ^ 2 + ezx ^ 2) := by
  subst edev2 etr3 eRsq
  ring

end StrainSplittingOfTheValenceBand
